import Mathlib

/-!
# Image-force gain of a tunnel current: sensitivity to field, permittivity and barrier height

Electrons tunnel from a metal into an oxide thicker than the tunnel path, under a uniform field F; only the emitter's image charge is kept. The assumed current is J = A·F²·exp(−B·v), with A constant and the approximation v = 1 − f + (f/6)·ln f. Without the image force v = 1, so the image-force gain is G = exp(B·(1 − v)).

Here q is the elementary charge, m the tunnelling mass, p the barrier height φ (an energy), e the absolute oxide permittivity ε, and hb is ħ; these and F are positive. Further:
bs = 4√(2m)·φ^(3/2)/(3ħq), so B = bs/F;
fs = f = q³F/(4πεφ²), the scaled field;
es = η = q²√(2m)/(3πεħ√φ);
Ls = η·(1 − (ln f)/6), the logarithm of G;
xs = −B·v, the current's exponent.
Each derivative is of ln G, written out in full, with the other parameters fixed.
-/

open Real

namespace ImageForceGainOfATunnel

/-- The product of B = bs/F and the scaled field f equals η, which does not contain the field. -/
theorem tunnel_exponent_times_scaled_field_eq_eta (q m p F e hb bs es fs : ℝ) (hq : 0 < q) (hm : 0 < m) (hp : 0 < p) (hF : 0 < F)
    (he : 0 < e) (hhb : 0 < hb) (ebs : bs = 4 * √(2 * m) * (√p) ^ 3 / (3 * hb * q))
    (ees : es = q ^ 2 * √(2 * m) / (3 * π * e * hb * √p))
    (efs : fs = q ^ 3 * F / (4 * π * e * p ^ 2)) :
    bs / F * fs = es := by
  subst efs ees ebs
  grind

/-- With v = 1 − f + (f/6)·ln f, the exponent −B·v equals the exponent without image force, −B, plus ln G = η·(1 − (ln f)/6). -/
theorem current_exponent_eq_bare_exponent_plus_log_gain (q m p F e hb es fs Ls bs xs : ℝ) (hq : 0 < q) (hm : 0 < m) (hp : 0 < p) (hF : 0 < F)
    (he : 0 < e) (hhb : 0 < hb) (ees : es = q ^ 2 * √(2 * m) / (3 * π * e * hb * √p))
    (efs : fs = q ^ 3 * F / (4 * π * e * p ^ 2)) (eLs : Ls = es * (1 - log fs / 6))
    (ebs : bs = 4 * √(2 * m) * (√p) ^ 3 / (3 * hb * q))
    (exs : xs = (-bs) / F * (1 - fs + fs / 6 * log fs)) :
    xs = (-bs) / F + Ls := by
  subst exs ebs eLs efs ees
  grind

/-- The logarithmic sensitivity of the gain to the field is F·∂(ln G)/∂F = −η/6. -/
theorem log_gain_sensitivity_to_field (q m p F e hb es : ℝ) (hq : 0 < q) (hm : 0 < m) (hp : 0 < p) (hF : 0 < F) (he : 0 < e)
    (hhb : 0 < hb) (ees : es = q ^ 2 * √(2 * m) / (3 * π * e * hb * √p)) :
    F * deriv (fun F ↦ q ^ 2 * √(2 * m) / (3 * π * e * hb * √p) * (1 - log (q ^ 3 * F / (4 * π * e * p ^ 2)) / 6)) F = (-es) / 6 := by
  subst ees
  have hder : HasDerivAt (fun F ↦ q ^ 2 * √(2 * m) / (3 * π * e * hb * √p) * (1 - log (q ^ 3 * F / (4 * π * e * p ^ 2)) / 6)) _ F :=
    ((((((hasDerivAt_id' _).const_mul (q ^ 3)).div_const (4 * π * e * p ^ 2)).log (by positivity)).div_const 6).const_sub 1).const_mul (q ^ 2 * √(2 * m) / (3 * π * e * hb * √p))
  rw [hder.deriv]
  field_simp

/-- The logarithmic sensitivity of the gain to the oxide permittivity is ε·∂(ln G)/∂ε = −(η/6)·(5 − ln f). -/
theorem log_gain_sensitivity_to_permittivity (q m p F e hb es fs : ℝ) (hq : 0 < q) (hm : 0 < m) (hp : 0 < p) (hF : 0 < F) (he : 0 < e)
    (hhb : 0 < hb) (ees : es = q ^ 2 * √(2 * m) / (3 * π * e * hb * √p))
    (efs : fs = q ^ 3 * F / (4 * π * e * p ^ 2)) :
    e * deriv (fun e ↦ q ^ 2 * √(2 * m) / (3 * π * e * hb * √p) * (1 - log (q ^ 3 * F / (4 * π * e * p ^ 2)) / 6)) e = (-es) / 6 * (5 - log fs) := by
  subst efs ees
  have hder : HasDerivAt (fun e ↦ q ^ 2 * √(2 * m) / (3 * π * e * hb * √p) * (1 - log (q ^ 3 * F / (4 * π * e * p ^ 2)) / 6)) _ e :=
    ((hasDerivAt_const _ (q ^ 2 * √(2 * m))).fun_div ((((hasDerivAt_id' _).const_mul (3 * π)).mul_const hb).mul_const (√p)) (by positivity)).fun_mul (((((hasDerivAt_const _ (q ^ 3 * F)).fun_div (((hasDerivAt_id' _).const_mul (4 * π)).mul_const (p ^ 2)) (by positivity)).log (by positivity)).div_const 6).const_sub 1)
  rw [hder.deriv]
  field_simp
  ring

/-- The logarithmic sensitivity of the gain to the barrier height is φ·∂(ln G)/∂φ = −(η/12)·(2 − ln f). -/
theorem log_gain_sensitivity_to_barrier_height (q m p F e hb es fs : ℝ) (hq : 0 < q) (hm : 0 < m) (hp : 0 < p) (hF : 0 < F) (he : 0 < e)
    (hhb : 0 < hb) (ees : es = q ^ 2 * √(2 * m) / (3 * π * e * hb * √p))
    (efs : fs = q ^ 3 * F / (4 * π * e * p ^ 2)) :
    p * deriv (fun p ↦ q ^ 2 * √(2 * m) / (3 * π * e * hb * √p) * (1 - log (q ^ 3 * F / (4 * π * e * p ^ 2)) / 6)) p = (-es) / 12 * (2 - log fs) := by
  subst efs ees
  have hder : HasDerivAt (fun p ↦ q ^ 2 * √(2 * m) / (3 * π * e * hb * √p) * (1 - log (q ^ 3 * F / (4 * π * e * p ^ 2)) / 6)) _ p :=
    ((hasDerivAt_const _ (q ^ 2 * √(2 * m))).fun_div (((hasDerivAt_id' _).sqrt (by positivity)).const_mul (3 * π * e * hb)) (by positivity)).fun_mul (((((hasDerivAt_const _ (q ^ 3 * F)).fun_div (((hasDerivAt_id' _).fun_pow 2).const_mul (4 * π * e)) (by positivity)).log (by positivity)).div_const 6).const_sub 1)
  rw [hder.deriv]
  field_simp
  rw [Real.sq_sqrt (by positivity)]
  ring

end ImageForceGainOfATunnel
